import Mathlib

/-!
# Adiabatic time ratio and diabatic phase in a Landau–Zener sweep

A spin, such as an NV centre in diamond, is modelled as two levels without decoherence, driven by a linearly chirped pulse of constant amplitude. In the rotating-wave approximation, the rotating-frame Hamiltonian has diagonal entries ±al·t/2 at time t and off-diagonal entries g. Thus al is the time derivative of the diabatic energy difference, g is the coupling energy (half the minimum gap), and hb is the reduced Planck constant; all are positive. Write δ = g²/(hb·al), so that δ ≪ 1 is a fast sweep.

Two expressions are taken as given. For a spin following the upper eigenstate, the jump time (final transferred population divided by the population's slope at the crossing t = 0) is 4g/al. The relative dynamical phase of the diabatic states, measured from the crossing, is al·t²/(2·hb). The theorems are algebraic identities relating these expressions to δ.
-/

open Real

namespace AdiabaticTimeRatioAndDiabaticPhase

/-- The adiabatic jump time 4g/al, divided by the time hb/(2g) set by the minimum gap, equals 8g²/(hb·al), that is, 8δ. -/
theorem adiabatic_jump_time_over_gap_time_eq_eight_delta (g al hb : ℝ) (hg : 0 < g) (hal : 0 < al) (hhb : 0 < hb) :
    4 * g / al / (hb / (2 * g)) = 8 * g ^ 2 / (hb * al) := by
  field_simp
  ring

/-- At t = g/(2·al), the edge of a time window of length g/al centred on the crossing, the phase al·t²/(2·hb) equals g²/(8·hb·al), that is, δ/8. -/
theorem diabatic_phase_at_window_edge_eq_delta_div_eight (g al hb : ℝ) (hg : 0 < g) (hal : 0 < al) (hhb : 0 < hb) :
    al * (g / (2 * al)) ^ 2 / (2 * hb) = g ^ 2 / (8 * hb * al) := by
  field_simp
  ring

end AdiabaticTimeRatioAndDiabaticPhase
